import Mathlib

/-!
# Slow subsurface oxidation in a surface oscillator with H₂ and O₂

In a model of H₂ + O₂ oscillations on rhodium, the surface switches quickly between an O-rich and an H-rich state, while subsurface sites are slowly oxidised and reduced. The oxidised fraction w of these sites obeys dw/dt = p·x·(1 − w) − q·(1 − x)·w, where x is the O-rich fraction of the surface. The oxygen coverage is taken as proportional to x and the hydrogen coverage as proportional to 1 − x. The coefficient p is the oxidation rate constant times the oxygen coverage at x = 1, and q is the reduction rate constant times the hydrogen coverage at x = 0. After the switch to the H-rich state, x = exp(−f·t), where t is the time since the switch and f is the rate constant of the surface relaxation.
-/

open Real

namespace SlowSubsurfaceOxidationInASurface

/-- The net oxidation rate of the subsurface sites, divided by their oxidised fraction w, equals −q plus x times the bracket q + p(1 − w)/w. -/
theorem net_oxidation_rate_div_oxidised_fraction (w x p q : ℝ) (hw : 0 < w) (hx : 0 < x) (hp : 0 < p) (hq : 0 < q) :
    (p * x * (1 - w) - q * (1 - x) * w) / w = (-q) + x * (q + p * (1 - w) / w) := by
  field_simp
  ring

/-- The net reduction rate of the subsurface sites, divided by their unoxidised fraction 1 − w, equals −p plus (1 − x) times the bracket p + q·w/(1 − w). -/
theorem net_reduction_rate_div_unoxidised_fraction (w x p q : ℝ) (hw : 0 < w) (hx : 0 < x) (hp : 0 < p) (hq : 0 < q) (hne : 1 - w ≠ 0) :
    (-(p * x * (1 - w) - q * (1 - x) * w)) / (1 - w) = (-p) + (1 - x) * (p + q * w / (1 - w)) := by
  field_simp
  ring

/-- The time derivative of q·t + (p − q)(1 − exp(−f·t))/f is p·x + q·(1 − x) with x = exp(−f·t), the coefficient of −w in the slow equation after the switch to the H-rich state. -/
theorem deriv_integrating_factor_exponent_after_switch (t p q f : ℝ) (ht : 0 < t) (hp : 0 < p) (hq : 0 < q) (hf : 0 < f) :
    deriv (fun t ↦ q * t + (p - q) * (1 - exp ((-f) * t)) / f) t = p * exp ((-f) * t) + q * (1 - exp ((-f) * t)) := by
  have hder : HasDerivAt (fun t ↦ q * t + (p - q) * (1 - exp ((-f) * t)) / f) _ t :=
    ((hasDerivAt_id' _).const_mul q).fun_add (((((hasDerivAt_id' _).const_mul (-f)).exp.const_sub 1).const_mul (p - q)).div_const f)
  rw [hder.deriv]
  field_simp
  ring

end SlowSubsurfaceOxidationInASurface
